import Mathlib

/-!
# Cosine identities for the kinetic energy of a two-electron ion in the coordinates σ, τ, ρ

Two electrons are bound to a fixed point nucleus of charge Z. In the theorems, r and x are the distances of electrons 1 and 2 from the nucleus, and rh is the distance between the electrons; all three are positive. By the law of cosines, c₁ = (r² − x² + rh²)/(2·r·rh) and c₂ = (x² − r² + rh²)/(2·x·rh) are the cosines of the interior angles at electrons 1 and 2 in the triangle they form with the nucleus.

Take the coordinates σ = r + x, τ = r − x and ρ = rh, so that σ² − τ² = 4·r·x. For a function g(σ, τ, ρ), the chain rule makes c₁ + c₂ the coefficient of (∂g/∂ρ)(∂g/∂σ), and c₁ − c₂ that of (∂g/∂ρ)(∂g/∂τ), in the kinetic term ½(|∇₁g|² + |∇₂g|²). The theorems prove the algebraic factorisation of these two coefficients.
-/

open Real

namespace CosineIdentitiesForTheKineticEnergy

/-- The sum of the law-of-cosines expressions c₁ and c₂ for the angles at the two electrons equals 2σ(ρ² − τ²)/(4ρ·r·x), where σ = r + x, τ = r − x and ρ = rh. -/
theorem sum_of_cosines_at_electrons_factorised (r x rh : ℝ) (hr : 0 < r) (hx : 0 < x) (hrh : 0 < rh) :
    (r ^ 2 - x ^ 2 + rh ^ 2) / (2 * r * rh) + (x ^ 2 - r ^ 2 + rh ^ 2) / (2 * x * rh) = 2 * (r + x) * (rh ^ 2 - (r - x) ^ 2) / (rh * 4 * r * x) := by
  field_simp
  ring

/-- The difference c₁ − c₂ of the law-of-cosines expressions for the angles at the two electrons equals 2τ(σ² − ρ²)/(4ρ·r·x), where σ = r + x, τ = r − x and ρ = rh. -/
theorem difference_of_cosines_at_electrons_factorised (r x rh : ℝ) (hr : 0 < r) (hx : 0 < x) (hrh : 0 < rh) :
    (r ^ 2 - x ^ 2 + rh ^ 2) / (2 * r * rh) - (x ^ 2 - r ^ 2 + rh ^ 2) / (2 * x * rh) = 2 * (r - x) * ((r + x) ^ 2 - rh ^ 2) / (rh * 4 * r * x) := by
  field_simp
  ring

end CosineIdentitiesForTheKineticEnergy
